import Mathlib

/-!
# Two oxygen 2p orbitals along a pair axis: midplane amplitudes and coupling

Two oxygen atoms in a model of amorphous In–Ga–Zn–O each contribute one 2p orbital along the pair axis z. The atoms sit at z = −s/2 and z = +s/2, and both orbitals have their positive lobe towards +z. Each orbital is taken, up to normalization, as the z-coordinate measured from its own atom times exp(−a·r), where r is the distance from that atom and a > 0 is the decay constant. The midplane is z = 0, s is the separation of the atoms, and rho is the distance from the pair axis. In the coupling k/x², the separation is called x, and k = ηħ²/m, with η a positive dimensionless parameter and m the free-electron mass. With this positive coupling, the sum of the orbitals is the antibonding state and the difference is the bonding state.
-/

open Real

namespace TwoOxygenPOrbitalsAlongA

/-- The sum of the two 2p orbitals vanishes on the midplane at every distance rho > 0 from the pair axis. -/
theorem orbital_sum_eq_zero_on_midplane (s rho a : ℝ) (hs : 0 < s) (hrho : 0 < rho) (ha : 0 < a) :
    (0 + s / 2) * exp ((-a) * √(rho ^ 2 + (0 + s / 2) ^ 2)) + (0 - s / 2) * exp ((-a) * √(rho ^ 2 + (0 - s / 2) ^ 2)) = 0 := by
  ring

/-- On the midplane, the orbital at −s/2 minus the orbital at +s/2 equals s·exp(−a·√(rho² + s²/4)). -/
theorem orbital_difference_on_midplane (s rho a : ℝ) (hs : 0 < s) (hrho : 0 < rho) (ha : 0 < a) :
    (0 + s / 2) * exp ((-a) * √(rho ^ 2 + (0 + s / 2) ^ 2)) - (0 - s / 2) * exp ((-a) * √(rho ^ 2 + (0 - s / 2) ^ 2)) = s * exp ((-a) * √(rho ^ 2 + s ^ 2 / 4)) := by
  ring

/-- The derivative of the coupling k/x² with respect to the separation x is −2k/x³. -/
theorem deriv_coupling_wrt_separation (k x : ℝ) (hk : 0 < k) (hx : 0 < x) :
    deriv (fun x ↦ k / x ^ 2) x = (-2) * k / x ^ 3 := by
  have hder : HasDerivAt (fun x ↦ k / x ^ 2) _ x :=
    (hasDerivAt_const _ k).fun_div ((hasDerivAt_id' _).fun_pow 2) (by positivity)
  rw [hder.deriv]
  field_simp
  ring

end TwoOxygenPOrbitalsAlongA
